import Mathlib

/-!
# Crossover from generation-limited to diffusion-limited supply of an inversion layer

An empty inversion layer on a p-type semiconductor is fed by thermal generation in the depletion layer and electron diffusion from the neutral body. Premises: steady state, Shockley–Read–Hall traps at the intrinsic level, and a depletion edge absorbing all electrons. Rate laws and density profiles are given.

Parameters are positive: nis is the intrinsic density, Ns the acceptor density, pp the hole density, n0s the body's equilibrium electron density, Nt the trap density, cn and cp the electron and hole capture coefficients, ts and tps the electron and hole lifetimes (ts + tps is the generation lifetime), Ds the electron diffusion coefficient, Ls = √(Ds·ts) the diffusion length, Ws the generation width, nxs the crossover density, rs = nis/nxs the diffusion-to-generation ratio, and Hs a thin neutral body's thickness. The coordinate y measures distance from the depletion edge into the body.
-/

open Real

namespace CrossoverFromGenerationLimitedToDiffusion

/-- At zero electron density, the Shockley–Read–Hall generation rate equals nis/(ts + tps) divided by 1 + (pp/Ns)/θ, where θ = (ts + tps)·nis/(ts·Ns). -/
theorem srh_generation_rate_without_electrons (ts tps nis pp Ns : ℝ) (hts : 0 < ts) (htps : 0 < tps) (hnis : 0 < nis) (hpp : 0 < pp)
    (hNs : 0 < Ns) :
    nis ^ 2 / (tps * nis + ts * (pp + nis)) = nis / (ts + tps) / (1 + pp / Ns / ((ts + tps) * nis / (ts * Ns))) := by
  field_simp
  ring

/-- For the electron profile n0s·(1 − exp(−y/√(Ds·ts))) of a semi-infinite body, the diffusion flux into the depletion edge, Ds times the gradient at y = 0, is n0s·Ds/√(Ds·ts). -/
theorem diffusion_flux_at_depletion_edge (Ds ts n0s : ℝ) (hDs : 0 < Ds) (hts : 0 < ts) (hn0s : 0 < n0s) :
    Ds * deriv (fun y ↦ n0s * (1 - exp ((-y) / √(Ds * ts)))) 0 = n0s * Ds / √(Ds * ts) := by
  have hder : HasDerivAt (fun y ↦ n0s * (1 - exp ((-y) / √(Ds * ts)))) _ 0 :=
    (((hasDerivAt_id' _).fun_neg.div_const (√(Ds * ts))).exp.const_sub 1).const_mul n0s
  rw [hder.deriv]
  simp
  ring

/-- The diffusion flux nis²·Ds/(Ns·Ls) divided by the generation flux nis·Ws/(ts + tps) equals nis divided by the crossover density Ns·Ws·Ls/(Ds·(ts + tps)). -/
theorem diffusion_to_generation_ratio (Ds ts tps Ls Ws nis Ns : ℝ) (hDs : 0 < Ds) (hts : 0 < ts) (htps : 0 < tps)
    (hLs : 0 < Ls) (hWs : 0 < Ws) (hnis : 0 < nis) (hNs : 0 < Ns) :
    nis ^ 2 * Ds / (Ns * Ls) / (nis * Ws / (ts + tps)) = nis / (Ns * Ws * Ls / (Ds * (ts + tps))) := by
  field_simp

/-- The total supply is proportional to nis·(1 + nis/nxs). At fixed nxs, the derivative of the logarithm of this expression with respect to ln nis is (1 + 2·nis/nxs)/(1 + nis/nxs). -/
theorem log_slope_of_supply_in_intrinsic_density (nis nxs : ℝ) (hnis : 0 < nis) (hnxs : 0 < nxs) :
    nis * deriv (fun nis ↦ log (nis * (1 + nis / nxs))) nis = (1 + 2 * nis / nxs) / (1 + nis / nxs) := by
  have hder : HasDerivAt (fun nis ↦ log (nis * (1 + nis / nxs))) _ nis :=
    ((hasDerivAt_id' _).fun_mul (((hasDerivAt_id' _).div_const nxs).const_add 1)).log (by positivity)
  rw [hder.deriv]
  field_simp
  ring

/-- The trap density times the probability that a trap cycle releases an electron, divided by the mean cycle time, equals the Shockley–Read–Hall rate at zero electron density, with electron lifetime 1/(cn·Nt) and hole lifetime 1/(cp·Nt). -/
theorem trap_cycle_birth_rate_eq_srh_rate (cn cp Nt nis pp : ℝ) (hcn : 0 < cn) (hcp : 0 < cp) (hNt : 0 < Nt) (hnis : 0 < nis)
    (hpp : 0 < pp) :
    Nt * (cn * nis / (cn * nis + cp * pp)) / (1 / (cp * nis) + 1 / (cn * nis + cp * pp)) = nis ^ 2 / (nis / (cp * Nt) + (pp + nis) / (cn * Nt)) := by
  field_simp
  ring

/-- The filled fraction of a trap, written as the hole emission rate over the sum of the electron emission, hole emission and hole capture rates, equals ts·nis/((ts + tps)·nis + ts·pp). -/
theorem trap_filled_fraction_from_lifetimes (ts tps nis pp : ℝ) (hts : 0 < ts) (htps : 0 < tps) (hnis : 0 < nis) (hpp : 0 < pp) :
    nis / tps / (nis / ts + nis / tps + pp / tps) = ts * nis / ((ts + tps) * nis + ts * pp) := by
  field_simp
  ring

/-- With diffusion length L = √(Ds·ts), the crossover density Ns·(Ws/L)·ts/(ts + tps) from counting electrons equals the expression Ns·Ws·L/(Ds·(ts + tps)) from the continuity equation. -/
theorem counting_and_continuity_crossover_densities_agree (Ds ts tps Ws Ns : ℝ) (hDs : 0 < Ds) (hts : 0 < ts) (htps : 0 < tps) (hWs : 0 < Ws)
    (hNs : 0 < Ns) :
    Ns * (Ws / √(Ds * ts)) * ts / (ts + tps) = Ns * Ws * √(Ds * ts) / (Ds * (ts + tps)) := by
  grind

/-- One plus the diffusion share rs/(1 + rs) of the supply equals the slope factor (1 + 2·rs)/(1 + rs). -/
theorem one_plus_diffusion_share_eq_slope_factor (rs : ℝ) (hrs : 0 < rs) :
    1 + rs / (1 + rs) = (1 + 2 * rs) / (1 + rs) := by
  field_simp
  ring

/-- For an interface trap with capture coefficients cn and cp at a carrier-free surface, the reciprocal of the mean cycle time 1/(cn·nis) + 1/(cp·nis) is nis·cn·cp/(cn + cp). -/
theorem interface_trap_release_rate (cn cp nis : ℝ) (hcn : 0 < cn) (hcp : 0 < cp) (hnis : 0 < nis) :
    1 / (1 / (cn * nis) + 1 / (cp * nis)) = nis * cn * cp / (cn + cp) := by
  field_simp
  ring

/-- The thin-body electron profile n0s·(1 − cosh((Hs − y)/Ls)/cosh(Hs/Ls)) has zero gradient at the back barrier y = Hs. -/
theorem thin_body_gradient_vanishes_at_barrier (n0s Hs Ls : ℝ) (hn0s : 0 < n0s) (hHs : 0 < Hs) (hLs : 0 < Ls) :
    deriv (fun y ↦ n0s * (1 - cosh ((Hs - y) / Ls) / cosh (Hs / Ls))) Hs = 0 := by
  have hder : HasDerivAt (fun y ↦ n0s * (1 - cosh ((Hs - y) / Ls) / cosh (Hs / Ls))) _ Hs :=
    (((((hasDerivAt_id' _).const_sub Hs).div_const Ls).cosh.div_const (cosh (Hs / Ls))).const_sub 1).const_mul n0s
  rw [hder.deriv]
  norm_num

/-- The thin-body electron profile n0s·(1 − cosh((Hs − y)/Ls)/cosh(Hs/Ls)) has gradient n0s·tanh(Hs/Ls)/Ls at the depletion edge y = 0. -/
theorem thin_body_gradient_at_depletion_edge (n0s Hs Ls : ℝ) (hn0s : 0 < n0s) (hHs : 0 < Hs) (hLs : 0 < Ls) :
    deriv (fun y ↦ n0s * (1 - cosh ((Hs - y) / Ls) / cosh (Hs / Ls))) 0 = n0s * tanh (Hs / Ls) / Ls := by
  have hder : HasDerivAt (fun y ↦ n0s * (1 - cosh ((Hs - y) / Ls) / cosh (Hs / Ls))) _ 0 :=
    (((((hasDerivAt_id' _).const_sub Hs).div_const Ls).cosh.div_const (cosh (Hs / Ls))).const_sub 1).const_mul n0s
  rw [hder.deriv]
  simp only [Real.sinh_eq, Real.cosh_eq, Real.tanh_eq_sinh_div_cosh]
  field_simp
  ring

end CrossoverFromGenerationLimitedToDiffusion
